import Mathlib

/-!
# Interstitials stored in a population of Frank loops

An extrinsic Frank loop in a diamond-structure crystal with cubic lattice parameter a is a flat patch of one extra {111} double layer. It stores sig = 8/(√3·a²) interstitials per loop area. Every site holds one atom, loop edges carry no additional atoms or vacancies, lengths refer to the unstrained lattice, and loops share no atoms.

With Nn loops per wafer area and radii R, the number of interstitials stored per wafer area is Qq = sig·π·Nn·⟨R²⟩, where ⟨ ⟩ averages over the loops. For circular loops of equal size, r is their common radius. For radii spread uniformly from (1 − bw)⟨R⟩ to (1 + bw)⟨R⟩, bw is the relative half-width. For circular loops in a (001) wafer, the summed projected loop area per wafer area is f = π·Nn·⟨R²⟩/√3. The theorems are algebraic steps that start from these relations.
-/

open Real

namespace InterstitialsStoredInAPopulationOf

/-- For bw > 0, the expression ((1 + bw)³ − (1 − bw)³)/(6·bw), which is ⟨R²⟩/⟨R⟩² for uniformly spread radii, equals 1 + bw²/3. -/
theorem uniform_spread_mean_square_factor (bw : ℝ) (hbw : 0 < bw) :
    ((1 + bw) ^ 3 - (1 - bw) ^ 3) / (6 * bw) = 1 + bw ^ 2 / 3 := by
  field_simp
  ring

/-- The coefficient √3·sig, which converts projected loop area on a (001) wafer into stored interstitials, equals 8/a². -/
theorem projected_area_coefficient_eq_eight_div_a_sq (a sig : ℝ) (ha : 0 < a) (esig : sig = 8 / (√3 * a ^ 2)) :
    √3 * sig = 8 / a ^ 2 := by
  subst esig
  field_simp

/-- For equal circular loops, the circumference 2πr times the number of loops per wafer area, Qq/(sig·π·r²), equals 2·Qq/(sig·r). This is the dislocation length per wafer area. -/
theorem dislocation_length_of_equal_loops (a r Qq sig : ℝ) (ha : 0 < a) (hr : 0 < r) (hQq : 0 < Qq) (esig : sig = 8 / (√3 * a ^ 2)) :
    2 * π * r * Qq / (sig * π * r ^ 2) = 2 * Qq / (sig * r) := by
  subst esig
  field_simp

/-- When the number of loops per wafer area falls from Nn to Nn/5 and their common radius grows from r to 2r, the ratio of final to initial stored interstitials is 4/5. -/
theorem fifth_of_loops_at_double_radius_store_four_fifths (a r Nn sig : ℝ) (ha : 0 < a) (hr : 0 < r) (hNn : 0 < Nn) (esig : sig = 8 / (√3 * a ^ 2)) :
    sig * π * (Nn / 5) * (2 * r) ^ 2 / (sig * π * Nn * r ^ 2) = 4 / 5 := by
  subst esig
  field_simp
  ring

end InterstitialsStoredInAPopulationOf
